import Mathlib

/-!
# Holes beneath a polar cap on a wide-gap layer

A metal lies on an undoped polar cap of thickness t and permittivity ep, with a p-type wide-gap layer below. The cap's lower interface carries a negative bound sheet charge of magnitude sg and holes of sheet density p; q is the elementary charge. The cap holds no space charge, and the layer below has no net charge and no field, so the field in the cap, positive away from the metal, is (sg − q·p)/ep. The holes occupy a single level at the valence edge, which has more states than are filled. The hole barrier at the metal is the energy b. Bringing the holes from the metal's Fermi level to the interface costs, per area, b·p − q·t·(sg·p − q·p²/2)/ep. At zero temperature, holes are present above the threshold thickness ep·b/(q·sg), with density sg/q − ep·b/(q²·t).
-/

open Real

namespace HolesBeneathAPolarCapOn

/-- The field energy per area of the cap with hole density p, minus that without holes, equals the electrostatic part of the energy per area for bringing in the holes. -/
theorem field_energy_change_eq_electrostatic_hole_energy (sg q ep t p : ℝ) (hsg : 0 < sg) (hq : 0 < q) (hep : 0 < ep) (ht : 0 < t) (hp : 0 < p) :
    ep * t / 2 * ((sg - q * p) / ep) ^ 2 - ep * t / 2 * (sg / ep) ^ 2 = (-q) * t * (sg * p - q * p ^ 2 / 2) / ep := by
  field_simp
  ring

/-- The derivative of the energy per area with respect to the hole density is zero at the density sg/q − ep·b/(q²·t). -/
theorem energy_stationary_at_hole_density (sg q b ep t : ℝ) (hsg : 0 < sg) (hq : 0 < q) (hb : 0 < b) (hep : 0 < ep) (ht : 0 < t) :
    deriv (fun p ↦ b * p - q * t * (sg * p - q * p ^ 2 / 2) / ep) (sg / q - ep * b / (q ^ 2 * t)) = 0 := by
  have hder : HasDerivAt (fun p ↦ b * p - q * t * (sg * p - q * p ^ 2 / 2) / ep) _ (sg / q - ep * b / (q ^ 2 * t)) :=
    ((hasDerivAt_id' _).const_mul b).fun_sub (((((hasDerivAt_id' _).const_mul sg).fun_sub ((((hasDerivAt_id' _).fun_pow 2).const_mul q).div_const 2)).const_mul (q * t)).div_const ep)
  rw [hder.deriv]
  grind

/-- At the hole density sg/q − ep·b/(q²·t), the energy per area is −(b·sg/q)·(x − 1)²/(2x), where x is the cap thickness divided by the threshold thickness. -/
theorem energy_at_stationary_hole_density (sg q b ep t : ℝ) (hsg : 0 < sg) (hq : 0 < q) (hb : 0 < b) (hep : 0 < ep) (ht : 0 < t) :
    b * (sg / q - ep * b / (q ^ 2 * t)) - q * t * (sg * (sg / q - ep * b / (q ^ 2 * t)) - q * (sg / q - ep * b / (q ^ 2 * t)) ^ 2 / 2) / ep = (-(b * sg / q)) * (t * q * sg / (ep * b) - 1) ^ 2 / (2 * t * q * sg / (ep * b)) := by
  field_simp
  ring

/-- The derivative of the expression sg/q − ep·b/(q²·t) with respect to the cap thickness t, taken at the threshold thickness, equals sg/q divided by the threshold thickness. -/
theorem deriv_hole_density_formula_at_threshold (sg q b ep : ℝ) (hsg : 0 < sg) (hq : 0 < q) (hb : 0 < b) (hep : 0 < ep) :
    deriv (fun t ↦ sg / q - ep * b / (q ^ 2 * t)) (ep * b / (q * sg)) = sg / (q * (ep * b / (q * sg))) := by
  have hder : HasDerivAt (fun t ↦ sg / q - ep * b / (q ^ 2 * t)) _ (ep * b / (q * sg)) :=
    ((hasDerivAt_const _ (ep * b)).fun_div ((hasDerivAt_id' _).const_mul (q ^ 2)) (by positivity)).const_sub (sg / q)
  rw [hder.deriv]
  field_simp
  ring

end HolesBeneathAPolarCapOn
